import Mathlib

/-!
# Scaling relations and hyperscaling in percolation

Metal grains occupy the sites of a d1-dimensional lattice independently with probability p, at distance ε = p − p_c from the percolation threshold p_c. There are n_s clusters of s sites per lattice site. The singular part of Σ n_s exp(−hs) is assumed to obey F(ε, h) = b^(−d1) F(b^(1/v1) ε, b^y1 h) when lengths are divided by b. Here v1 is the exponent of the correlation length, ξ ~ |ε|^(−v1), and y1 is the scaling exponent of h.

The infinite cluster's density P ~ ε^β and the second moment Σ s² n_s ~ |ε|^(−γ) then have β = v1 (d1 − y1) and γ = v1 (2 y1 − d1). The cluster numbers take the form n_s = s^(−τ) f(ε s^σ) with τ = 1 + d1/y1 and σ = 1/(v1 y1).
-/

open Real

namespace ScalingRelationsAndHyperscalingInPercolation

/-- For β = v1 (d1 − y1) and γ = v1 (2 y1 − d1), the sum 2β + γ equals d1 v1. -/
theorem hyperscaling_relation (y1 d1 v1 : ℝ) (hy1 : 0 < y1) (hd1 : 0 < d1) (hv1 : 0 < v1) :
    2 * v1 * (d1 - y1) + v1 * (2 * y1 - d1) = d1 * v1 := by
  ring

/-- For τ = 1 + d1/y1 and 1/σ = v1 y1, the combination (τ − 2)/σ equals v1 (d1 − y1), the expression for β. -/
theorem beta_from_cluster_number_exponents (y1 d1 v1 : ℝ) (hy1 : 0 < y1) (hd1 : 0 < d1) (hv1 : 0 < v1) :
    (1 + d1 / y1 - 2) * v1 * y1 = v1 * (d1 - y1) := by
  field_simp
  ring

/-- For τ = 1 + d1/y1 and 1/σ = v1 y1, the combination (3 − τ)/σ equals v1 (2 y1 − d1), the expression for γ. -/
theorem gamma_from_cluster_number_exponents (y1 d1 v1 : ℝ) (hy1 : 0 < y1) (hd1 : 0 < d1) (hv1 : 0 < v1) :
    (3 - (1 + d1 / y1)) * v1 * y1 = v1 * (2 * y1 - d1) := by
  field_simp
  ring

end ScalingRelationsAndHyperscalingInPercolation
